import Mathlib

/-!
# Dissolution of interstitial clusters below a semiconductor surface

A thin layer in a semiconductor holds Qv self-interstitials per unit area, bound in distant spherical clusters of radius r with a constant mean number mc of interstitials each. Free interstitials diffuse quasi-steadily with diffusivity Di to the surface, the only sink, where their equilibrium concentration is set to zero. Their concentration is Ce at a cluster's surface and Cb far from the cluster; rho is the distance from its centre. The length L is the depth of the layer plus Di divided by the surface's uptake velocity. FS = Di·Ce/L is the surface-limited flow per unit area, and aS = 4π·r·L/mc is the reciprocal of the crossover density. In the rate law, Fv and av stand for FS and aS, and the flow to the surface per unit area is Fv·av·Qv/(1 + av·Qv).
-/

open Real

namespace DissolutionOfInterstitialClustersBelowA

/-- For the concentration profile Cb + (Ce − Cb)·r/rho around a cluster, the number of interstitials that diffuse outwards through the sphere of radius rho per unit time is 4π·r·Di·(Ce − Cb). -/
theorem net_emission_of_cluster_from_concentration_profile (r Di Ce Cb rho : ℝ) (hr : 0 < r) (hDi : 0 < Di) (hCe : 0 < Ce) (hCb : 0 < Cb)
    (hrho : 0 < rho) :
    (-4) * π * rho ^ 2 * Di * deriv (fun rho ↦ Cb + (Ce - Cb) * r / rho) rho = 4 * π * r * Di * (Ce - Cb) := by
  have hder : HasDerivAt (fun rho ↦ Cb + (Ce - Cb) * r / rho) _ rho :=
    ((hasDerivAt_const _ ((Ce - Cb) * r)).fun_div (hasDerivAt_id' _) (by positivity)).const_add Cb
  rw [hder.deriv]
  field_simp
  ring

/-- The product of the surface-limited flow FS and the area aS equals the emission rate of one cluster into an empty crystal, 4π·r·Di·Ce, divided by the number mc of interstitials per cluster. -/
theorem surface_limited_flow_mul_area_eq_emission_per_interstitial (r Di Ce L mc FS aS : ℝ) (hr : 0 < r) (hDi : 0 < Di) (hCe : 0 < Ce) (hL : 0 < L)
    (hmc : 0 < mc) (eFS : FS = Di * Ce / L) (eaS : aS = 4 * π * r * L / mc) :
    FS * aS = 4 * π * r * Di * Ce / mc := by
  subst eaS eFS
  field_simp

/-- The local exponent of the rate law, which is the derivative of the logarithm of the flow with respect to the logarithm of the stored density Qv, equals 1/(1 + av·Qv). -/
theorem local_exponent_of_rate_law (Qv av Fv : ℝ) (hQv : 0 < Qv) (hav : 0 < av) (hFv : 0 < Fv) :
    Qv * deriv (fun Qv ↦ log (Fv * av * Qv / (1 + av * Qv))) Qv = 1 / (1 + av * Qv) := by
  have hder : HasDerivAt (fun Qv ↦ log (Fv * av * Qv / (1 + av * Qv))) _ Qv :=
    (((hasDerivAt_id' _).const_mul (Fv * av)).fun_div (((hasDerivAt_id' _).const_mul av).const_add 1) (by positivity)).log (by positivity)
  rw [hder.deriv]
  field_simp
  ring

end DissolutionOfInterstitialClustersBelowA
